import Mathlib

/-!
# Decomposition of buried carbonate groups during film growth

A film grows by atomic layer deposition and buries carbonate groups, which decompose while later layers are added. The film rises at the constant speed v, and each layer has the same concentration C0 at burial, in carbonate groups per volume of film. Each group decomposes irreversibly with the same probability per time k, whatever its depth. The gaseous product leaves the film at once and is not taken up again, and decomposition leaves the thickness of a layer unchanged. The time t is counted from the start of growth, and z is the height above the substrate. The material at height z is buried at time z/v, so its age at a later time t is t − z/v.
-/

open Real

namespace DecompositionOfBuriedCarbonateGroupsDuring

/-- The carbonate concentration C = C0·exp(−k(t − z/v)) at a fixed height z satisfies the first-order decay law dC/dt = −kC. -/
theorem layer_concentration_satisfies_first_order_decay (z k v C0 t : ℝ) (hz : 0 < z) (hk : 0 < k) (hv : 0 < v) (hC0 : 0 < C0) (ht : 0 < t) :
    deriv (fun t ↦ C0 * exp ((-k) * (t - z / v))) t = (-k) * C0 * exp ((-k) * (t - z / v)) := by
  have hder : HasDerivAt (fun t ↦ C0 * exp ((-k) * (t - z / v))) _ t :=
    (((hasDerivAt_id' _).sub_const (z / v)).const_mul (-k)).exp.const_mul C0
  rw [hder.deriv]
  ring

/-- The number of carbonate groups per area, S = (C0·v/k)(1 − exp(−kt)), satisfies the balance dS/dt = C0·v − kS between burial and decomposition. -/
theorem groups_per_area_satisfy_burial_decomposition_balance (k v C0 t : ℝ) (hk : 0 < k) (hv : 0 < v) (hC0 : 0 < C0) (ht : 0 < t) :
    deriv (fun t ↦ C0 * v / k * (1 - exp ((-k) * t))) t = C0 * v - k * (C0 * v / k * (1 - exp ((-k) * t))) := by
  have hder : HasDerivAt (fun t ↦ C0 * v / k * (1 - exp ((-k) * t))) _ t :=
    (((hasDerivAt_id' _).const_mul (-k)).exp.const_sub 1).const_mul (C0 * v / k)
  rw [hder.deriv]
  field_simp
  ring

end DecompositionOfBuriedCarbonateGroupsDuring
